import Mathlib

/-!
# Response of the optimal precursor dose to the ratio of uptake constants

Two initially empty surfaces with equal site density, an oxide (1) and a more slowly reacting nitride (2), receive the same trimethylaluminium pulse. The reaction probability is proportional to the fraction of free sites, so the coverages are θᵢ = 1 − exp(−kᵢD), where the dose D is the time integral of the precursor pressure and kᵢ is the uptake constant of surface i. The variable r is the ratio k₁/k₂, greater than 1 in this situation, and log is the natural logarithm.

The difference θ₁ − θ₂ is largest at the optimal dose D* = log r/(k₁ − k₂). The theorems take as given the resulting expressions k₂D* = log r/(r − 1) and k₁D* = r log r/(r − 1). In both, deriv is the derivative with respect to r, so r times deriv is the derivative with respect to log r.
-/

open Real

namespace ResponseOfTheOptimalPrecursorDose

/-- For r > 0 and r ≠ 1, the logarithm of the scaled optimal dose k₂D* = log r/(r − 1) has the derivative 1/log r − r/(r − 1) with respect to log r. -/
theorem log_derivative_of_optimal_dose_scaled_by_k2 (r : ℝ) (hr : 0 < r) (hne : r - 1 ≠ 0) (hne1 : log r ≠ 0) :
    r * deriv (fun r ↦ log (log r / (r - 1))) r = 1 / log r - r / (r - 1) := by
  have hder : HasDerivAt (fun r ↦ log (log r / (r - 1))) _ r :=
    (((hasDerivAt_id' _).log (by positivity)).fun_div ((hasDerivAt_id' _).sub_const 1) hne).log (by positivity)
  rw [hder.deriv]
  field_simp

/-- For r > 0 and r ≠ 1, the logarithm of the scaled optimal dose k₁D* = r log r/(r − 1) has the derivative 1/log r − 1/(r − 1) with respect to log r. -/
theorem log_derivative_of_optimal_dose_scaled_by_k1 (r : ℝ) (hr : 0 < r) (hne : r - 1 ≠ 0) (hne1 : log r ≠ 0) :
    r * deriv (fun r ↦ log (r * log r / (r - 1))) r = 1 / log r - 1 / (r - 1) := by
  have hder : HasDerivAt (fun r ↦ log (r * log r / (r - 1))) _ r :=
    (((hasDerivAt_id' _).fun_mul ((hasDerivAt_id' _).log (by positivity))).fun_div ((hasDerivAt_id' _).sub_const 1) hne).log (by positivity)
  rw [hder.deriv]
  field_simp
  ring

end ResponseOfTheOptimalPrecursorDose
